import Mathlib

/-!
# Pressure exponents of charged oxygen species in silica

Model silica at fixed temperature is in equilibrium with O₂ gas. The gas is ideal and the solutes are dilute. A charged oxygen species forms by n/2 O₂ ⇌ Oₙᶻ⁻ + z h⁺, where n is the number of oxygen atoms and z the number of negative charges per ion. Holes h⁺ balance all negative charge, and free electrons are neglected.

X is the O₂ pressure divided by 1 atm, Q the mass-action constant of the species considered, and B the density of fixed acceptors of charge −1. With c the concentration of the species and h the hole density, mass action reads c·hᶻ = Q·X^(n/2), and neutrality reads h = B + z·c.

cr is the concentration c of O⁻ (n = z = 1) with acceptors present. lnci is ln c for general n and z without acceptors (B = 0). Concentrations are numerical values in a fixed unit.
-/

open Real

namespace PressureExponentsOfChargedOxygenSpecies

/-- Without acceptors, the stated expression for the logarithmic ion concentration lnci satisfies the logarithmic form of the mass-action law with hole density h = z·c. -/
theorem log_concentration_satisfies_mass_action_without_acceptors (X Q n z lnci : ℝ) (hX : 0 < X) (hQ : 0 < Q) (hn : 0 < n) (hz : 0 < z)
    (elnci : lnci = (log Q + n / 2 * log X - z * log z) / (1 + z)) :
    lnci + z * (log z + lnci) = log Q + n / 2 * log X := by
  subst elnci
  field_simp
  ring

/-- Without acceptors, the logarithm of the ion concentration has the derivative n/(2(1 + z)) with respect to ln X. -/
theorem pressure_exponent_without_acceptors (X Q n z : ℝ) (hX : 0 < X) (hQ : 0 < Q) (hn : 0 < n) (hz : 0 < z) :
    X * deriv (fun X ↦ (log Q + n / 2 * log X - z * log z) / (1 + z)) X = n / (2 * (1 + z)) := by
  have hder : HasDerivAt (fun X ↦ (log Q + n / 2 * log X - z * log z) / (1 + z)) _ X :=
    (((((hasDerivAt_id' _).log (by positivity)).const_mul (n / 2)).const_add (log Q)).sub_const (z * log z)).div_const (1 + z)
  rw [hder.deriv]
  field_simp

end PressureExponentsOfChargedOxygenSpecies
